import Mathlib

/-!
# Second virial corrections to the monomer–dimer equilibrium of dimethylaluminium chloride vapour

Dimethylaluminium chloride vapour is modelled as monomers M and dimers D in equilibrium, D ⇌ 2M, at temperature T and pressure pp. Its Gibbs energy is the ideal-mixture value plus (n1+n2)·B·pp, with n1, n2 the moles of M, D and B = y²B_MM+2y(1−y)B_MD+(1−y)²B_DD the mixture's second virial coefficient. The monomer mole fraction is y or yz; z is the dissociated fraction of dimer. The symbols u, v, w, bs are B_MM, B_MD, B_DD, B, each times pp/RT (R: gas constant); lphiM, lphiD are logarithms of the fugacity coefficients; Ds is Δ in p_M²/p_D = K·exp(−Δ), with partial pressures p_M, p_D and equilibrium constant K.

In the compression-factor theorem, u instead means B/RT. In the last theorem, z is the apparent dissociated fraction 2m/m_app−1, where m is the monomer molar mass, and t is a relative error in m_app = density·RT/pp.
-/

open Real

namespace SecondVirialCorrectionsToTheMonomer

/-- With monomer mole fraction yz = 2z/(1+z) and z > 0, the mean molar mass in units of the monomer molar mass, yz + 2(1−yz), equals 2/(1+z). -/
theorem mean_molar_mass_from_dissociated_fraction (z yz : ℝ) (hz : 0 < z) (eyz : yz = 2 * z / (1 + z)) :
    yz + 2 * (1 - yz) = 2 / (1 + z) := by
  subst eyz
  field_simp
  ring

/-- With yz = 2z/(1+z), the partial-pressure quotient p_M²/p_D = yz²·pp/(1−yz) equals 4z²·pp/(1−z²), for positive z and pp and nonzero denominators. -/
theorem pressure_quotient_from_dissociated_fraction (z pp yz : ℝ) (hz : 0 < z) (hpp : 0 < pp) (hne : 1 - yz ≠ 0) (hne1 : 1 - z ^ 2 ≠ 0)
    (eyz : yz = 2 * z / (1 + z)) :
    yz ^ 2 * pp / (1 - yz) = 4 * z ^ 2 * pp / (1 - z ^ 2) := by
  subst eyz
  grind

/-- For positive amounts, the derivative of the virial term of G/RT with respect to the monomer amount n1, at fixed n2, u, v and w, is 2[y·u + (1−y)v] − [y²u + 2y(1−y)v + (1−y)²w], where y = n1/(n1+n2). -/
theorem virial_gibbs_term_derivative_in_monomer_amount (n1 n2 u v w : ℝ) (hn1 : 0 < n1) (hn2 : 0 < n2) :
    deriv (fun n1 ↦ (n1 ^ 2 * u + 2 * n1 * n2 * v + n2 ^ 2 * w) / (n1 + n2)) n1 = 2 * (n1 / (n1 + n2) * u + (1 - n1 / (n1 + n2)) * v) - ((n1 / (n1 + n2)) ^ 2 * u + 2 * (n1 / (n1 + n2)) * (1 - n1 / (n1 + n2)) * v + (1 - n1 / (n1 + n2)) ^ 2 * w) := by
  have hder : HasDerivAt (fun n1 ↦ (n1 ^ 2 * u + 2 * n1 * n2 * v + n2 ^ 2 * w) / (n1 + n2)) _ n1 :=
    (((((hasDerivAt_id' _).fun_pow 2).mul_const u).fun_add ((((hasDerivAt_id' _).const_mul 2).mul_const n2).mul_const v)).add_const (n2 ^ 2 * w)).fun_div ((hasDerivAt_id' _).add_const n2) (by positivity)
  rw [hder.deriv]
  field_simp
  ring

/-- For positive amounts, the derivative of the virial term of G/RT with respect to the dimer amount n2, at fixed n1, u, v and w, is 2[y·v + (1−y)w] − [y²u + 2y(1−y)v + (1−y)²w], where y = n1/(n1+n2). -/
theorem virial_gibbs_term_derivative_in_dimer_amount (n1 n2 u v w : ℝ) (hn1 : 0 < n1) (hn2 : 0 < n2) :
    deriv (fun n2 ↦ (n1 ^ 2 * u + 2 * n1 * n2 * v + n2 ^ 2 * w) / (n1 + n2)) n2 = 2 * (n1 / (n1 + n2) * v + (1 - n1 / (n1 + n2)) * w) - ((n1 / (n1 + n2)) ^ 2 * u + 2 * (n1 / (n1 + n2)) * (1 - n1 / (n1 + n2)) * v + (1 - n1 / (n1 + n2)) ^ 2 * w) := by
  have hder : HasDerivAt (fun n2 ↦ (n1 ^ 2 * u + 2 * n1 * n2 * v + n2 ^ 2 * w) / (n1 + n2)) _ n2 :=
    (((((hasDerivAt_id' _).const_mul (2 * n1)).mul_const v).const_add (n1 ^ 2 * u)).fun_add (((hasDerivAt_id' _).fun_pow 2).mul_const w)).fun_div ((hasDerivAt_id' _).const_add n1) (by positivity)
  rw [hder.deriv]
  field_simp
  ring

/-- Given lphiM = 2[y·u + (1−y)v] − bs and lphiD = 2[y·v + (1−y)w] − bs, with bs = y²u + 2y(1−y)v + (1−y)²w, the combination 2·lphiM − lphiD equals Ds = 4v − 3w + y(4−y)(u − 2v + w). -/
theorem equilibrium_correction_from_fugacity_coefficients (y u v w Ds bs lphiD lphiM : ℝ) (hy : 0 < y)
    (eDs : Ds = 4 * v - 3 * w + y * (4 - y) * (u - 2 * v + w))
    (ebs : bs = y ^ 2 * u + 2 * y * (1 - y) * v + (1 - y) ^ 2 * w)
    (elphiD : lphiD = 2 * (y * v + (1 - y) * w) - bs)
    (elphiM : lphiM = 2 * (y * u + (1 - y) * v) - bs) :
    2 * lphiM - lphiD = Ds := by
  subst elphiM elphiD ebs eDs
  ring

/-- At monomer mole fraction y = 0, the expression for Δ has the value 4v − 3w. -/
theorem equilibrium_correction_at_monomer_fraction_zero (u v w : ℝ) :
    4 * v - 3 * w + 0 * (4 - 0) * (u - 2 * v + w) = 4 * v - 3 * w := by
  ring

/-- At monomer mole fraction y = 1, the expression for Δ has the value 3u − 2v. -/
theorem equilibrium_correction_at_monomer_fraction_one (u v w : ℝ) :
    4 * v - 3 * w + 1 * (4 - 1) * (u - 2 * v + w) = 3 * u - 2 * v := by
  ring

/-- With u = B/RT held fixed, the pressure-dependent part of the molar Gibbs energy divided by RT is ln pp + u·pp. For pp > 0, pp times its derivative with respect to pp, which is the compression factor, equals 1 + u·pp. -/
theorem compression_factor_from_pressure_derivative (pp u : ℝ) (hpp : 0 < pp) :
    pp * deriv (fun pp ↦ log pp + u * pp) pp = 1 + u * pp := by
  have hder : HasDerivAt (fun pp ↦ log pp + u * pp) _ pp :=
    ((hasDerivAt_id' _).log (by positivity)).fun_add ((hasDerivAt_id' _).const_mul u)
  rw [hder.deriv]
  field_simp

/-- A relative error t in the apparent molar mass turns the apparent dissociated fraction z into (1+z)/(1+t) − 1. For z > 0, the derivative of this expression with respect to t at t = 0 is −(1+z). -/
theorem apparent_fraction_sensitivity_to_molar_mass_error (z : ℝ) (hz : 0 < z) :
    deriv (fun t ↦ (1 + z) / (1 + t) - 1) 0 = -(1 + z) := by
  have hder : HasDerivAt (fun t ↦ (1 + z) / (1 + t) - 1) _ 0 :=
    ((hasDerivAt_const _ (1 + z)).fun_div ((hasDerivAt_id' _).const_add 1) (by positivity)).sub_const 1
  rw [hder.deriv]
  ring

end SecondVirialCorrectionsToTheMonomer
